import Mathlib

/-!
# Mode impedances and coupling of a four-finger Lange coupler

A Lange coupler has four identical, equally spaced, lossless strips over a ground plane, alternate strips being bridged into two conductors. All waves are TEM with one velocity, mutual capacitance links only nearest neighbours, and an uncharged strip added at the edge leaves the others' capacitance matrix unchanged.

Let ze and zo be the even- and odd-mode impedances of an isolated pair of strips. The premises give the coupler's even- and odd-mode impedances, which the theorems take as given:

zpX = ze(ze + zo)/(ze + 3zo),
zmX = zo(ze + zo)/(3ze + zo).

The coupler is matched to ports of impedance Z_c = √(zpX·zmX), and its midband voltage coupling is then C = (zpX − zmX)/(zpX + zmX). The pair coupling is xk = (ze − zo)/(ze + zo) and the mean pair impedance is xq = (ze + zo)/2, so ze = xq(1 + xk) and zo = xq(1 − xk).
-/

open Real

namespace ModeImpedancesAndCouplingOfA

/-- For positive pair impedances, the product of the coupler's even- and odd-mode impedances, Z_c², equals ze·zo·(ze + zo)²/[(3zo + ze)(3ze + zo)]. -/
theorem matching_impedance_sq_from_pair_impedances (ze zo zmX zpX : ℝ) (hze : 0 < ze) (hzo : 0 < zo)
    (ezmX : zmX = zo * (ze + zo) / (3 * ze + zo))
    (ezpX : zpX = ze * (ze + zo) / (ze + 3 * zo)) :
    zpX * zmX = ze * zo * (ze + zo) ^ 2 / ((3 * zo + ze) * (3 * ze + zo)) := by
  subst ezpX ezmX
  field_simp
  ring

/-- For positive pair impedances, the coupling C = (zpX − zmX)/(zpX + zmX) equals 3(ze² − zo²)/[3(ze² + zo²) + 2·ze·zo]. -/
theorem midband_coupling_from_pair_impedances (ze zo zmX zpX : ℝ) (hze : 0 < ze) (hzo : 0 < zo)
    (ezmX : zmX = zo * (ze + zo) / (3 * ze + zo))
    (ezpX : zpX = ze * (ze + zo) / (ze + 3 * zo)) :
    (zpX - zmX) / (zpX + zmX) = 3 * (ze ^ 2 - zo ^ 2) / (3 * (ze ^ 2 + zo ^ 2) + 2 * ze * zo) := by
  subst ezpX ezmX
  field_simp
  ring

/-- With the pair impedances written in units of their mean as 1 + xk and 1 − xk, the coupling C equals 3xk/(2 + xk²), for positive xk and nonzero denominators. -/
theorem midband_coupling_from_pair_coupling (xk : ℝ) (hxk : 0 < xk)
    (hne : (1 + xk) * (1 + xk + (1 - xk)) / (1 + xk + 3 * (1 - xk)) + (1 - xk) * (1 + xk + (1 - xk)) / (3 * (1 + xk) + (1 - xk)) ≠ 0)
    (hne1 : 1 + xk + 3 * (1 - xk) ≠ 0) (hne2 : 3 * (1 + xk) + (1 - xk) ≠ 0) :
    ((1 + xk) * (1 + xk + (1 - xk)) / (1 + xk + 3 * (1 - xk)) - (1 - xk) * (1 + xk + (1 - xk)) / (3 * (1 + xk) + (1 - xk))) / ((1 + xk) * (1 + xk + (1 - xk)) / (1 + xk + 3 * (1 - xk)) + (1 - xk) * (1 + xk + (1 - xk)) / (3 * (1 + xk) + (1 - xk))) = 3 * xk / (2 + xk ^ 2) := by
  grind

/-- With pair impedances xq(1 + xk) and xq(1 − xk), the product of the coupler's mode impedances, Z_c², equals xq²(1 − xk²)/(4 − xk²), for positive xq and xk and nonzero denominators. -/
theorem matching_impedance_sq_from_mean_impedance_and_pair_coupling (xq xk : ℝ) (hxq : 0 < xq) (hxk : 0 < xk) (hne : xq * (1 + xk) + 3 * (xq * (1 - xk)) ≠ 0)
    (hne1 : 3 * (xq * (1 + xk)) + xq * (1 - xk) ≠ 0) (hne2 : 4 - xk ^ 2 ≠ 0) :
    xq * (1 + xk) * (xq * (1 + xk) + xq * (1 - xk)) / (xq * (1 + xk) + 3 * (xq * (1 - xk))) * (xq * (1 - xk) * (xq * (1 + xk) + xq * (1 - xk)) / (3 * (xq * (1 + xk)) + xq * (1 - xk))) = xq ^ 2 * (1 - xk ^ 2) / (4 - xk ^ 2) := by
  grind

/-- For positive pair coupling xk and C = 3xk/(2 + xk²), the quantity 1 − C² equals (1 − xk²)(4 − xk²)/(2 + xk²)². -/
theorem one_sub_coupling_sq_factorization (xk : ℝ) (hxk : 0 < xk) :
    1 - (3 * xk / (2 + xk ^ 2)) ^ 2 = (1 - xk ^ 2) * (4 - xk ^ 2) / (2 + xk ^ 2) ^ 2 := by
  field_simp
  ring

end ModeImpedancesAndCouplingOfA
